import Mathlib

/-!
# Slope jump on an oxide surface under deposition and sputtering: the tangency condition

Oxide is deposited directionally over a long line with a flat top while vertically incident ions sputter the surface. A surface element is inclined at the angle θ to the horizontal, and s = tan θ is the magnitude of its slope. The sputter yield per ion at this slope, divided by the yield on a horizontal surface, is ys. It is assumed to have the model form ys = (1 + 3s²)/(1 + s²)^(3/2). Its derivative with respect to s is dy, whose formula is also a premise. The symbol x stands for cos θ = 1/√(1 + s²).

A jump in slope travels inward from the edge of the flat top. It leads from slope 0 to the slope at which (ys − 1)/s is largest, where the tangency condition ys − 1 − s·dy = 0 holds.
-/

open Real

namespace SlopeJumpOnAnOxideSurface

/-- For the model yield ratio and a positive slope s, the expression ys − 1 − s·dy equals 6 cos⁵θ − 11 cos³θ + 6 cos θ − 1, with cos θ written as 1/√(1 + s²). -/
theorem tangency_expression_eq_polynomial_in_cos (s dy ys : ℝ) (hs : 0 < s) (edy : dy = 3 * s * (1 - s ^ 2) / (√(1 + s ^ 2)) ^ 5)
    (eys : ys = (1 + 3 * s ^ 2) / (√(1 + s ^ 2)) ^ 3) :
    ys - 1 - s * dy = 6 / (√(1 + s ^ 2)) ^ 5 - 11 / (√(1 + s ^ 2)) ^ 3 + 6 / √(1 + s ^ 2) - 1 := by
  subst eys edy
  grind

/-- The polynomial 6x⁵ − 11x³ + 6x − 1 in the cosine x of the surface angle is the product of x − 1 and the quartic 6x⁴ + 6x³ − 5x² − 5x + 1. -/
theorem tangency_polynomial_factorization (x : ℝ) (hx : 0 < x) :
    6 * x ^ 5 - 11 * x ^ 3 + 6 * x - 1 = (x - 1) * (6 * x ^ 4 + 6 * x ^ 3 - 5 * x ^ 2 - 5 * x + 1) := by
  ring

end SlopeJumpOnAnOxideSurface
